import Mathlib

/-!
# Algebra of the Kugel–Khomskii bond Hamiltonian for d⁹ ions

Each d⁹ ion of a rigid cubic lattice or bilayer carries one spin-1/2 e_g hole, without spin–orbit coupling. Holes hop with amplitude −t only between orbitals directed along their bond. Two holes on one ion interact through repulsion U and Hund exchange J_H < U/3. Second order in t gives the Kugel–Khomskii bond Hamiltonian, written Hb in units of J = 4t²/U.

Here et = J_H/U. The ratios R1 = U/(U − 3J_H), R2 = U/(U − J_H) and R4 = U/(U + J_H) belong to the two-hole triplet, the degenerate singlets and the upper singlet. The symbol s stands for the spin product Sᵢ·Sⱼ, and p1, p2 for the two ions' projectors onto the bond-directed orbital. The theorems treat these as real numbers (expectation values in a product state), with p1, p2 positive. Finally, Af = R1(s + 3/4) − R2(s − 1/4) and Bf = R1(s + 3/4) + R4(s − 1/4).
-/

open Real

namespace AlgebraOfTheKugelKhomskiiBond

/-- The Kugel–Khomskii bond energy, in units of J, can be rewritten as Hb = −Af·(p1 + p2)/4 + Bf·p1·p2/2. -/
theorem bond_energy_eq_linear_plus_bilinear_orbital_terms (s p1 p2 et R1 R2 Af R4 Bf Hb : ℝ) (hp1 : 0 < p1) (hp2 : 0 < p2) (het : 0 < et)
    (hne : 1 - 3 * et ≠ 0) (hne1 : 1 - et ≠ 0) (eR1 : R1 = 1 / (1 - 3 * et))
    (eR2 : R2 = 1 / (1 - et)) (eAf : Af = R1 * (s + 3 / 4) - R2 * (s - 1 / 4))
    (eR4 : R4 = 1 / (1 + et)) (eBf : Bf = R1 * (s + 3 / 4) + R4 * (s - 1 / 4))
    (eHb : Hb = (((-R1) * (s + 3 / 4) + R2 * (s - 1 / 4)) * (1 / 4 - (p1 - 1 / 2) * (p2 - 1 / 2)) + (R2 + R4) * (s - 1 / 4) * p1 * p2) / 2) :
    Hb = (-Af) * (p1 + p2) / 4 + Bf * p1 * p2 / 2 := by
  subst eHb eBf eR4 eAf eR2 eR1
  ring

/-- The derivative of the bond energy with respect to s at fixed orbitals, which is the spin exchange constant in units of J, equals [(R1 + R4)·p1·p2 − (R1 − R2)(p1 + p2)/2]/2. -/
theorem exchange_constant_at_fixed_orbitals (s p1 p2 et R1 R2 R4 : ℝ) (hp1 : 0 < p1) (hp2 : 0 < p2) (het : 0 < et)
    (hne : 1 - 3 * et ≠ 0) (hne1 : 1 - et ≠ 0) (eR1 : R1 = 1 / (1 - 3 * et))
    (eR2 : R2 = 1 / (1 - et)) (eR4 : R4 = 1 / (1 + et)) :
    deriv (fun s ↦ (((-(1 / (1 - 3 * et))) * (s + 3 / 4) + 1 / (1 - et) * (s - 1 / 4)) * (1 / 4 - (p1 - 1 / 2) * (p2 - 1 / 2)) + (1 / (1 - et) + 1 / (1 + et)) * (s - 1 / 4) * p1 * p2) / 2) s = ((R1 + R4) * p1 * p2 - (R1 - R2) * (p1 + p2) / 2) / 2 := by
  subst eR4 eR2 eR1
  have hder : HasDerivAt (fun s ↦ (((-(1 / (1 - 3 * et))) * (s + 3 / 4) + 1 / (1 - et) * (s - 1 / 4)) * (1 / 4 - (p1 - 1 / 2) * (p2 - 1 / 2)) + (1 / (1 - et) + 1 / (1 + et)) * (s - 1 / 4) * p1 * p2) / 2) _ s :=
    ((((((hasDerivAt_id' _).add_const (3 / 4)).const_mul (-(1 / (1 - 3 * et)))).fun_add (((hasDerivAt_id' _).sub_const (1 / 4)).const_mul (1 / (1 - et)))).mul_const (1 / 4 - (p1 - 1 / 2) * (p2 - 1 / 2))).fun_add (((((hasDerivAt_id' _).sub_const (1 / 4)).const_mul (1 / (1 - et) + 1 / (1 + et))).mul_const p1).mul_const p2)).div_const 2
  rw [hder.deriv]
  ring

/-- At et = 0 the bond energy, in units of J, reduces to p1·p2·(s + 1/4) − (p1 + p2)/4. -/
theorem bond_energy_without_hund_exchange (s p1 p2 : ℝ) (hp1 : 0 < p1) (hp2 : 0 < p2) :
    (((-(1 / (1 - 3 * 0))) * (s + 3 / 4) + 1 / (1 - 0) * (s - 1 / 4)) * (1 / 4 - (p1 - 1 / 2) * (p2 - 1 / 2)) + (1 / (1 - 0) + 1 / (1 + 0)) * (s - 1 / 4) * p1 * p2) / 2 = p1 * p2 * (s + 1 / 4) - (p1 + p2) / 4 := by
  ring

/-- The difference R1 − R4, which multiplies p1·p2/4 in Hb for a Néel bond (s = −1/4), equals 4·et/((1 − 3·et)(1 + et)). -/
theorem neel_orbital_coupling_closed_form (et R1 R4 : ℝ) (het : 0 < et) (hne : 1 - 3 * et ≠ 0) (hne1 : (1 - 3 * et) * (1 + et) ≠ 0)
    (eR1 : R1 = 1 / (1 - 3 * et)) (eR4 : R4 = 1 / (1 + et)) :
    R1 - R4 = 4 * et / ((1 - 3 * et) * (1 + et)) := by
  subst eR4 eR1
  field_simp
  ring

/-- For a bilayer of interlayer singlets, with s = 0 in the planes and s = −3/4 between them, the combination 8·Bf(0) + 2·Bf(−3/4) equals 6·R1 − 4·R4. For checkerboard orbital order, this combination is the second derivative of the energy per site with respect to the hole's 3z² − r² weight, in units of J/4. -/
theorem interlayer_singlet_curvature_coefficient (et R1 R4 : ℝ) (het : 0 < et) (hne : 1 - 3 * et ≠ 0) (eR1 : R1 = 1 / (1 - 3 * et))
    (eR4 : R4 = 1 / (1 + et)) :
    8 * (1 / (1 - 3 * et) * (0 + 3 / 4) + 1 / (1 + et) * (0 - 1 / 4)) + 2 * (1 / (1 - 3 * et) * ((-3) / 4 + 3 / 4) + 1 / (1 + et) * ((-3) / 4 - 1 / 4)) = 6 * R1 - 4 * R4 := by
  subst eR4 eR1
  ring

end AlgebraOfTheKugelKhomskiiBond
